import Mathlib

/-!
# Depth of the groove cut by a sliding abrasive sphere in a metal with a softened layer

A pad presses a rigid sphere of diameter dd into a metal covered by a softened layer of thickness tt, and drags it along. Layer and metal are rigid and perfectly plastic, with hardnesses H_s and H_m. Only the front half of the submerged cap carries pressure, equal to the local hardness. The pad presses with its hardness H_p on the upper hemisphere. The ratios are kk = H_m/H_s ≥ 1 and et = H_p/H_s, with 0 < et < 1/2.

The groove depth is w ≤ dd/2, and uu = w − tt is the depth reached in the metal. In units of (π/2)H_s, the pad load is et·dd²/2, and the wafer's upward force for w > tt is w(dd − w) + (kk − 1)(w − tt)(dd − w + tt). The largest diameter staying within the layer is d* = (tt/et)(1 + √(1 − 2·et)), with soft-pad approximation d₀ = 2·tt/et.
-/

open Real

namespace DepthOfTheGrooveCutBy

/-- The expression for the upward force on a sphere that reaches the metal, in units of (π/2)H_s, has the derivative (dd − 2w) + (kk − 1)(dd − 2w + 2·tt) with respect to the groove depth w. -/
theorem upward_force_slope_in_groove_depth (dd tt kk w : ℝ) (hdd : 0 < dd) (htt : 0 < tt) (hkk : 0 < kk) (hw : 0 < w) :
    deriv (fun w ↦ w * (dd - w) + (kk - 1) * (w - tt) * (dd - w + tt)) w = dd - 2 * w + (kk - 1) * (dd - 2 * w + 2 * tt) := by
  have hder : HasDerivAt (fun w ↦ w * (dd - w) + (kk - 1) * (w - tt) * (dd - w + tt)) _ w :=
    ((hasDerivAt_id' _).fun_mul ((hasDerivAt_id' _).const_sub dd)).fun_add ((((hasDerivAt_id' _).sub_const tt).const_mul (kk - 1)).fun_mul (((hasDerivAt_id' _).const_sub dd).add_const tt))
  rw [hder.deriv]
  ring

/-- The difference d₀ − d* between the soft-pad approximation and the limiting diameter, as a fraction of d₀, equals (1 − √(1 − 2·et))/2. -/
theorem soft_pad_diameter_relative_gap (tt et : ℝ) (htt : 0 < tt) (het : 0 < et) :
    (2 * tt / et - tt / et * (1 + √(1 - 2 * et))) / (2 * tt / et) = (1 - √(1 - 2 * et)) / 2 := by
  field_simp
  ring

/-- At depth uu in the metal, the upward force minus the pad load, in units of (π/2)H_s, equals −(kk·uu² − B·uu + Q), where B = kk·dd − 2·tt and Q = et·dd²/2 − tt(dd − tt). -/
theorem net_force_is_quadratic_in_metal_depth (dd tt kk uu et : ℝ) (hdd : 0 < dd) (htt : 0 < tt) (hkk : 0 < kk) (huu : 0 < uu)
    (het : 0 < et) :
    (tt + uu) * (dd - tt - uu) + (kk - 1) * uu * (dd - uu) - et * dd ^ 2 / 2 = -(kk * uu ^ 2 - (kk * dd - 2 * tt) * uu + et * dd ^ 2 / 2 - tt * (dd - tt)) := by
  ring

/-- At the groove depth w = tt + uu, the derivative of the upward force with respect to w, in units of (π/2)H_s, equals kk·dd − 2·tt − 2·kk·uu. -/
theorem upward_force_slope_at_metal_depth (dd tt kk uu : ℝ) (hdd : 0 < dd) (htt : 0 < tt) (hkk : 0 < kk) (huu : 0 < uu) :
    deriv (fun w ↦ w * (dd - w) + (kk - 1) * (w - tt) * (dd - w + tt)) (tt + uu) = kk * dd - 2 * tt - 2 * kk * uu := by
  have hder : HasDerivAt (fun w ↦ w * (dd - w) + (kk - 1) * (w - tt) * (dd - w + tt)) _ (tt + uu) :=
    ((hasDerivAt_id' _).fun_mul ((hasDerivAt_id' _).const_sub dd)).fun_add ((((hasDerivAt_id' _).sub_const tt).const_mul (kk - 1)).fun_mul (((hasDerivAt_id' _).const_sub dd).add_const tt))
  rw [hder.deriv]
  ring

end DepthOfTheGrooveCutBy
